import Mathlib

/-!
# Light Losses, Multiplier and Volume-to-Area Ratio of an Integrating Sphere

A hollow, empty sphere of radius r collects the light of an LED. Ports take up the fraction g of the complete sphere area and return no light. The remaining wall is Lambertian with reflectance a, the same everywhere. Wall and ports receive equal irradiance. In the steady state, the radiance of the wall is then the LED flux divided by π times the complete sphere area, multiplied by the sphere multiplier a/(1 − a(1 − g)). The derivative of the multiplier is taken with respect to a at fixed g. When the LED is switched off and the light stays uniform and isotropic, its decay time is four times the sphere's volume divided by its area, divided by c(1 − a(1 − g)), where c is the speed of light.
-/

open Real

namespace LightLossesMultiplierAndVolumeTo

/-- The fraction of the incident light absorbed by the wall and the fraction leaving through the ports add up to one minus the fraction reflected by the wall, a(1 − g). -/
theorem wall_absorption_add_port_loss (a g : ℝ) (ha : 0 < a) (hg : 0 < g) :
    (1 - a) * (1 - g) + g = 1 - a * (1 - g) := by
  ring

/-- The logarithmic derivative of the sphere multiplier with respect to the logarithm of the wall reflectance, at fixed port fraction, is 1/(1 − a(1 − g)). -/
theorem multiplier_log_sensitivity_to_reflectance (a g : ℝ) (ha : 0 < a) (hg : 0 < g) (hne : a / (1 - a * (1 - g)) ≠ 0)
    (hne1 : 1 - a * (1 - g) ≠ 0) :
    a * deriv (fun a ↦ a / (1 - a * (1 - g))) a / (a / (1 - a * (1 - g))) = 1 / (1 - a * (1 - g)) := by
  have hder : HasDerivAt (fun a ↦ a / (1 - a * (1 - g))) _ a :=
    (hasDerivAt_id' _).fun_div (((hasDerivAt_id' _).mul_const (1 - g)).const_sub 1) hne1
  rw [hder.deriv]
  field_simp
  ring

/-- Four times the volume of the sphere divided by its surface area equals four thirds of its radius. -/
theorem four_volume_div_area_of_sphere (r : ℝ) (hr : 0 < r) :
    4 * (4 * π * r ^ 3 / 3) / (4 * π * r ^ 2) = 4 * r / 3 := by
  field_simp

end LightLossesMultiplierAndVolumeTo
